import Mathlib

/-!
# Mean square dipolar field of random bits in a memory array

Memory cells form a square array of pitch p. Each cell carries a point moment of magnitude m along +z or −z, the film normal, and its bit s = ±1 is the sign of that moment. The other cells produce at a target cell the field H_z = −h₀ g, with h₀ = m/(4πp³) and g = Σ s w. A cell displaced from the target by (a, b)p has the weight w = 1/(a² + b²)^(3/2). Here w1, w2 and w3 are the weights of individual cells other than the target, and u is the mean value of a bit, taken as positive. Bits of different cells are independent, so two bits with the same mean u agree with probability (1 + u²)/2 and differ with probability (1 − u²)/2.
-/

open Real

namespace MeanSquareDipolarFieldOfRandom

/-- For three cells, the mean of g² over the four equally weighted bit patterns with the first bit fixed at +1 is the sum of the squared weights. -/
theorem mean_square_field_three_unbiased_bits (w1 w2 w3 : ℝ) (hw1 : 0 < w1) (hw2 : 0 < w2) (hw3 : 0 < w3) :
    ((w1 + w2 + w3) ^ 2 + (w1 + w2 - w3) ^ 2 + (w1 - w2 + w3) ^ 2 + (w1 - w2 - w3) ^ 2) / 4 = w1 ^ 2 + w2 ^ 2 + w3 ^ 2 := by
  ring

/-- For two cells with independent bits of mean u, the mean of g² is u² times the square of the summed weights plus (1 − u²) times the sum of the squared weights. -/
theorem mean_square_field_two_biased_bits (w1 w2 u : ℝ) (hw1 : 0 < w1) (hw2 : 0 < w2) (hu : 0 < u) :
    (1 + u ^ 2) / 2 * (w1 + w2) ^ 2 + (1 - u ^ 2) / 2 * (w1 - w2) ^ 2 = u ^ 2 * (w1 + w2) ^ 2 + (1 - u ^ 2) * (w1 ^ 2 + w2 ^ 2) := by
  ring

end MeanSquareDipolarFieldOfRandom
